import Mathlib

/-!
# Boundary conditions of the dopant flux profile in a cylindrical pore

A straight cylindrical pore is open to a dopant gas at one end and closed by an inert bottom at the other. Molecules collide only with the pore surface. At each hit on the side wall they stick with a constant probability or are re-emitted by the cosine law. The steady state is considered in the limit of a long, narrow pore and a small sticking probability, with L/dd · √(3 · sg) fixed.

L is the pore depth, dd the pore diameter, sg the sticking probability and x the distance from the mouth. The profile cosh(L/dd · √(3 · sg) · (1 − x/L)) / cosh(L/dd · √(3 · sg)) is the impingement flux on the side wall at x (hits per unit area and time), divided by its value at the mouth.
-/

open Real

namespace BoundaryConditionsOfTheDopantFlux

/-- At the pore mouth, the profile of the relative impingement flux has the value 1. -/
theorem flux_profile_at_mouth_eq_one (L dd sg : ℝ) (hL : 0 < L) (hdd : 0 < dd) (hsg : 0 < sg) :
    cosh (L / dd * √(3 * sg) * (1 - 0 / L)) / cosh (L / dd * √(3 * sg)) = 1 := by
  field_simp
  ring

/-- At the pore bottom, the derivative of the relative impingement flux with respect to the distance from the mouth is zero. -/
theorem deriv_flux_profile_at_bottom_eq_zero (L dd sg : ℝ) (hL : 0 < L) (hdd : 0 < dd) (hsg : 0 < sg) :
    deriv (fun x ↦ cosh (L / dd * √(3 * sg) * (1 - x / L)) / cosh (L / dd * √(3 * sg))) L = 0 := by
  have hder : HasDerivAt (fun x ↦ cosh (L / dd * √(3 * sg) * (1 - x / L)) / cosh (L / dd * √(3 * sg))) _ L :=
    ((((hasDerivAt_id' _).div_const L).const_sub 1).const_mul (L / dd * √(3 * sg))).cosh.div_const (cosh (L / dd * √(3 * sg)))
  rw [hder.deriv]
  simp only [Real.sinh_eq, Real.cosh_eq, Real.tanh_eq_sinh_div_cosh]
  field_simp
  ring

end BoundaryConditionsOfTheDopantFlux
